import Mathlib

/-!
# Factorisation of energy denominators for independent excitations

In Rayleigh–Schrödinger perturbation theory, two sequences of excitation steps act independently, so their excitation energies add. A1 and A2 are the unperturbed excitation energies of the first sequence after one and after two steps (A2 is the total after both). B1 is that of the second sequence after one step. All are measured from the reference state and are positive. An interleaving merges the sequences, keeping the order within each. Its weight is the product of the reciprocals of the total excitation energy after every step.

In the fourth-order energy of a closed-shell system, A1 and B1 are the excitation energies of two double excitations with no common spin-orbital, and A1 + B1 is that of the quadruple excitation they form together. The theorems are algebraic identities for such denominators; the last is used to cancel disconnected quadruples against the unlinked part of the renormalisation term.
-/

open Real

namespace FactorisationOfEnergyDenominatorsForIndependent

/-- For two independent excitations with positive energies A1 and B1, the weights of the two orders of creating them sum to 1/(A1·B1). -/
theorem two_step_denominators_factorise (A1 B1 : ℝ) (hA1 : 0 < A1) (hB1 : 0 < B1) :
    1 / ((A1 + B1) * A1) + 1 / ((A1 + B1) * B1) = 1 / (A1 * B1) := by
  field_simp
  ring

/-- For positive excitation energies, the weights of the three interleavings of a two-step sequence (A1, A2) with an independent single step (B1) sum to 1/(A1·A2·B1). -/
theorem three_step_denominators_factorise (A1 A2 B1 : ℝ) (hA1 : 0 < A1) (hA2 : 0 < A2) (hB1 : 0 < B1) :
    1 / (A1 * A2 * (A2 + B1)) + 1 / (A1 * (A1 + B1) * (A2 + B1)) + 1 / (B1 * (A1 + B1) * (A2 + B1)) = 1 / (A1 * A2 * B1) := by
  field_simp
  ring

/-- For two independent excitations with positive energies A1 and B1, the sum of reciprocal denominators over the four ways of creating and then removing them, (1/A1 + 1/B1)²/(A1 + B1), equals 1/(A1²·B1) + 1/(A1·B1²), in which the joint denominator A1 + B1 no longer appears. -/
theorem fourth_order_denominators_factorise (A1 B1 : ℝ) (hA1 : 0 < A1) (hB1 : 0 < B1) :
    (1 / A1 + 1 / B1) ^ 2 / (A1 + B1) = 1 / (A1 ^ 2 * B1) + 1 / (A1 * B1 ^ 2) := by
  field_simp
  ring

end FactorisationOfEnergyDenominatorsForIndependent
